import Mathlib

/-!
# Nucleation and growth in an amorphous film: untransformed fraction and backward cone of a seed

An amorphous film, treated as unbounded, crystallises from time 0. Seeds appear at random at the constant rate J per unit volume and time. Those falling on untransformed material become grains, which grow from zero size isotropically at the constant front speed v. At time t the untransformed volume fraction is Q = exp(−πJv³t⁴/3). If every seed carries a freely growing sphere, their total surface area per unit volume, overlaps counted repeatedly, is A = 4πJv²t³/3.

Alternatively, seeds are placed uniformly in a periodic cube of edge L during a time window from 0 to θ = L/(2v). A seed at time t becomes a grain exactly when its backward cone, the set of earlier space-time points from which a front could reach it, contains no other seed. This cone has space-time volume πv³t⁴/3. J, v, L and t are positive.
-/

open Real

namespace NucleationAndGrowthInAnAmorphous

/-- The untransformed fraction Q = exp(−πJv³t⁴/3) satisfies dQ/dt = −vAQ, where A = 4πJv²t³/3 is the surface area per unit volume of the freely growing spheres. -/
theorem untransformed_fraction_satisfies_rate_equation (t J v : ℝ) (ht : 0 < t) (hJ : 0 < J) (hv : 0 < v) :
    deriv (fun t ↦ exp ((-π) * J * v ^ 3 * t ^ 4 / 3)) t = (-v) * (4 * π * J * v ^ 2 * t ^ 3 / 3) * exp ((-π) * J * v ^ 3 * t ^ 4 / 3) := by
  have hder : HasDerivAt (fun t ↦ exp ((-π) * J * v ^ 3 * t ^ 4 / 3)) _ t :=
    ((((hasDerivAt_id' _).fun_pow 4).const_mul ((-π) * J * v ^ 3)).div_const 3).exp
  rw [hder.deriv]
  ring

/-- The space-time volume πv³θ⁴/3 of the backward cone at the end of the window, θ = L/(2v), divided by the space-time volume L³θ of the cube and window, equals π/24. -/
theorem backward_cone_share_at_window_end_eq_pi_div_24 (v L : ℝ) (hv : 0 < v) (hL : 0 < L) :
    π * v ^ 3 * (L / (2 * v)) ^ 4 / 3 / (L ^ 3 * L / (2 * v)) = π / 24 := by
  field_simp
  ring

end NucleationAndGrowthInAnAmorphous
